import Mathlib

/-!
# Energy transfer from an ion to an atom at rest: direct and through an intermediate atom

An ion of mass m and speed v strikes a free atom of mass M at rest, non-relativistically. The atom recoils at angle ph to the ion's initial direction. Write K(a,b) = 4ab/(a+b)². Two results for elastic collisions are taken as premises. Momentum and energy balance give the recoil speed u1 = 2mv cos(ph)/(m+M). For a central repulsion, time symmetry gives the atom an impulse 2·mur·v·cos(ph) along the line joining the partners at closest approach, where mur = mM/(m+M) is the reduced mass.

In a relay, the ion strikes an atom of mass X, which then strikes the atom of mass M. Two elastic head-on collisions pass on the energy fraction K(m,X)K(X,M), compared with K(m,M) for a direct one. The relay passes on more when 2X(m+M) − (m+X)(X+M) is positive. The theorems take the masses, v and ph to be positive.
-/

open Real

namespace EnergyTransferFromAnIonTo

/-- An atom recoiling with speed u1 = 2mv cos(ph)/(m+M) has kinetic energy ½M·u1² equal to the ion's initial energy ½mv² times 4mM/(m+M)² · cos²(ph). -/
theorem recoil_energy_from_recoil_speed (m M v ph u1 : ℝ) (hm : 0 < m) (hM : 0 < M) (hv : 0 < v) (hph : 0 < ph)
    (eu1 : u1 = 2 * m * v * cos ph / (m + M)) :
    M * u1 ^ 2 / 2 = 4 * m * M / (m + M) ^ 2 * (m * v ^ 2 / 2) * (cos ph) ^ 2 := by
  subst eu1
  field_simp
  ring

/-- With mur the reduced mass, the kinetic energy of an atom of mass M with momentum 2·mur·v·cos(ph) equals the ion's initial energy ½mv² times 4mM/(m+M)² · cos²(ph). -/
theorem recoil_energy_from_impulse (m M v ph mur : ℝ) (hm : 0 < m) (hM : 0 < M) (hv : 0 < v) (hph : 0 < ph)
    (emur : mur = m * M / (m + M)) :
    (2 * mur * v * cos ph) ^ 2 / (2 * M) = 4 * m * M / (m + M) ^ 2 * (m * v ^ 2 / 2) * (cos ph) ^ 2 := by
  subst emur
  field_simp
  ring

/-- The expression 2X(m+M) − (m+X)(X+M), which compares the relay through mass X with the direct hit, equals (m−X)(X−M). -/
theorem relay_comparison_term_factorizes (m M X : ℝ) (hm : 0 < m) (hM : 0 < M) (hX : 0 < X) :
    2 * X * (m + M) - (m + X) * (X + M) = (m - X) * (X - M) := by
  ring

end EnergyTransferFromAnIonTo
